import Mathlib

/-!
# Dimers in a saturated vapour on heating

A pure condensed element M is in equilibrium with an ideal-gas vapour of atoms M and dimers M₂ at temperature T; Rg is the gas constant. The condensed phase's chemical potential depends on T alone.

Molar chemical potentials, for the gases at standard pressure, have the form e − c·T·log T − s·T. Here e is the constant part of the molar enthalpy H = e + c·T, c the constant heat capacity, and −s the coefficient of the term linear in T. Endings mark the species: ec, cc, sc, Hc for condensed M; e1, c1, s1, H1 for atoms; en, cn, sn, Hn for dimers.

y is the dimer-to-monomer pressure ratio. ll is the enthalpy of evaporation to atoms per mole of M, and dd that of M₂ → 2 M per mole of M₂, both constant. pm and pd are the monomer and dimer pressures, in units of the monomer pressure's prefactor; Pp is the dimer pressure's prefactor.
-/

open Real

namespace DimersInASaturatedVapourOn

/-- At saturation, the temperature derivative of the logarithm of the dimer-to-monomer pressure ratio is the enthalpy of evaporation to atoms, H1 − Hc, minus the dissociation enthalpy of the dimer, 2·H1 − Hn, divided by Rg·T². -/
theorem deriv_log_dimer_monomer_ratio_at_saturation (T Rg ec e1 en cc c1 cn sc s1 sn H1 Hc Hn : ℝ) (hT : 0 < T) (hRg : 0 < Rg) (hec : 0 < ec)
    (he1 : 0 < e1) (hen : 0 < en) (hcc : 0 < cc) (hc1 : 0 < c1) (hcn : 0 < cn) (hsc : 0 < sc)
    (hs1 : 0 < s1) (hsn : 0 < sn) (eH1 : H1 = e1 + c1 * T) (eHc : Hc = ec + cc * T)
    (eHn : Hn = en + cn * T) :
    deriv (fun T ↦ (ec - cc * T * log T - sc * T + (e1 - c1 * T * log T - s1 * T) - (en - cn * T * log T - sn * T)) / (Rg * T)) T = (H1 - Hc - (2 * H1 - Hn)) / (Rg * T ^ 2) := by
  subst eHn eHc eH1
  have hder : HasDerivAt (fun T ↦ (ec - cc * T * log T - sc * T + (e1 - c1 * T * log T - s1 * T) - (en - cn * T * log T - sn * T)) / (Rg * T)) _ T :=
    (((((((hasDerivAt_id' _).const_mul cc).fun_mul ((hasDerivAt_id' _).log (by positivity))).const_sub ec).fun_sub ((hasDerivAt_id' _).const_mul sc)).fun_add (((((hasDerivAt_id' _).const_mul c1).fun_mul ((hasDerivAt_id' _).log (by positivity))).const_sub e1).fun_sub ((hasDerivAt_id' _).const_mul s1))).fun_sub (((((hasDerivAt_id' _).const_mul cn).fun_mul ((hasDerivAt_id' _).log (by positivity))).const_sub en).fun_sub ((hasDerivAt_id' _).const_mul sn))).fun_div ((hasDerivAt_id' _).const_mul Rg) (by positivity)
  rw [hder.deriv]
  field_simp
  ring

/-- The dimer mole fraction x = y/(1 + y) satisfies y·dx/dy = x·(1 − x). -/
theorem ratio_mul_deriv_dimer_mole_fraction (y : ℝ) (hy : 0 < y) :
    y * deriv (fun y ↦ y / (1 + y)) y = y / (1 + y) * (1 - y / (1 + y)) := by
  have hder : HasDerivAt (fun y ↦ y / (1 + y)) _ y :=
    (hasDerivAt_id' _).fun_div ((hasDerivAt_id' _).const_add 1) (by positivity)
  rw [hder.deriv]
  field_simp

/-- The fraction of all vapour atoms that are bound in dimers, 2y/(1 + 2y), has the derivative 2/(1 + 2y)² with respect to the dimer-to-monomer ratio y. -/
theorem deriv_fraction_of_atoms_in_dimers (y : ℝ) (hy : 0 < y) :
    deriv (fun y ↦ 2 * y / (1 + 2 * y)) y = 2 / (1 + 2 * y) ^ 2 := by
  have hder : HasDerivAt (fun y ↦ 2 * y / (1 + 2 * y)) _ y :=
    ((hasDerivAt_id' _).const_mul 2).fun_div (((hasDerivAt_id' _).const_mul 2).const_add 1) (by positivity)
  rw [hder.deriv]
  ring

/-- The temperature derivative of the logarithm of the total saturation pressure is (ll + x·(ll − dd))/(Rg·T²), where x = pd/(pm + pd) is the mole fraction of dimers. -/
theorem deriv_log_total_vapour_pressure_at_saturation (T Rg dd ll Pp pd pm : ℝ) (hT : 0 < T) (hRg : 0 < Rg) (hdd : 0 < dd) (hll : 0 < ll)
    (hPp : 0 < Pp) (epd : pd = Pp * exp ((-(2 * ll - dd)) / (Rg * T)))
    (epm : pm = exp ((-ll) / (Rg * T))) :
    deriv (fun T ↦ log (exp ((-ll) / (Rg * T)) + Pp * exp ((-(2 * ll - dd)) / (Rg * T)))) T = (ll + pd / (pm + pd) * (ll - dd)) / (Rg * T ^ 2) := by
  subst epm epd
  have hder : HasDerivAt (fun T ↦ log (exp ((-ll) / (Rg * T)) + Pp * exp ((-(2 * ll - dd)) / (Rg * T)))) _ T :=
    (((hasDerivAt_const _ (-ll)).fun_div ((hasDerivAt_id' _).const_mul Rg) (by positivity)).exp.fun_add (((hasDerivAt_const _ (-(2 * ll - dd))).fun_div ((hasDerivAt_id' _).const_mul Rg) (by positivity)).exp.const_mul Pp)).log (by positivity)
  rw [hder.deriv]
  field_simp
  ring

end DimersInASaturatedVapourOn
